import Mathlib

/-!
# Hole current in a p-channel transistor with velocity saturation

Holes drift steadily from source to drain through a p-channel transistor, without loss, generation or series resistance. Their velocity is v = mu·fld/(1 + fld/Ec), with fld the field along the channel, mu the constant low-field mobility and Ec the critical field; the ceiling velocity is mu·Ec. The hole charge per area is Cg·(Vov − V), where Cg is the gate capacitance per area, V the source-minus-channel voltage and Vov the source-minus-gate voltage less the magnitude of the threshold voltage. L and W are the channel's length and width.

Iv is the current that integration along the channel gives at source-minus-drain voltage Vd. B is dIv/dVd times (L + Vd/Ec)²/(mu·W·Cg). Vs = Ec·L·(s − 1), with s = √(1 + 2·Vov/(Ec·L)), is the source-minus-drain voltage at which Iv peaks. Isat is W·Cg·mu·Ec·(Vov − Vs).
-/

open Real

namespace HoleCurrentInAPChannel

/-- The reciprocal of the hole velocity is the sum of the reciprocal of mobility times field and the reciprocal of the ceiling velocity. -/
theorem reciprocal_velocity_eq_sum (fld Ec mu v : ℝ) (hfld : 0 < fld) (hEc : 0 < Ec) (hmu : 0 < mu)
    (ev : v = mu * fld / (1 + fld / Ec)) :
    1 / v = 1 / (mu * fld) + 1 / (mu * Ec) := by
  subst ev
  field_simp

/-- Width times hole charge per area at the drain end times ceiling velocity, minus the current Iv, equals W·Cg·mu·Ec·B/(L + Vd/Ec). -/
theorem ceiling_current_sub_channel_current (Ec mu Vd Vov L W Cg B Iv : ℝ) (hEc : 0 < Ec) (hmu : 0 < mu) (hVd : 0 < Vd)
    (hVov : 0 < Vov) (hL : 0 < L) (hW : 0 < W) (hCg : 0 < Cg)
    (eB : B = L * (Vov - Vd) - Vd ^ 2 / (2 * Ec))
    (eIv : Iv = mu * W * Cg * (Vov * Vd - Vd ^ 2 / 2) / (L + Vd / Ec)) :
    W * Cg * mu * Ec * (Vov - Vd) - Iv = W * Cg * mu * Ec * B / (L + Vd / Ec) := by
  subst eIv eB
  field_simp
  ring

/-- At the source-minus-drain voltage Vs, the integrated current formula gives Isat, the width times the hole charge per area at the drain end times the ceiling velocity. -/
theorem channel_current_at_saturation_voltage (Ec mu Vov L W Cg s Vs Isat : ℝ) (hEc : 0 < Ec) (hmu : 0 < mu) (hVov : 0 < Vov)
    (hL : 0 < L) (hW : 0 < W) (hCg : 0 < Cg) (hne : L + Vs / Ec ≠ 0)
    (es : s = √(1 + 2 * Vov / (Ec * L))) (eVs : Vs = Ec * L * (s - 1))
    (eIsat : Isat = W * Cg * mu * Ec * (Vov - Vs)) :
    mu * W * Cg * (Vov * Vs - Vs ^ 2 / 2) / (L + Vs / Ec) = Isat := by
  subst eIsat eVs es
  grind

end HoleCurrentInAPChannel
